import Mathlib

/-!
# An end site coupled to a semi-infinite tight-binding chain

A semi-infinite chain has site energy ε and nearest-neighbour matrix element −hs, with hopping energy hs > 0. Its standing waves have dimensionless wave number k, with 0 < k < π, and energy ε − 2·hs·cos k. An end site, also of energy ε, is attached by the real matrix element −V. The coupling ratio is rs = V²/hs², and x = E − ε is the energy measured from the band centre.

Inside the band, |x| ≤ 2·hs, the chain's embedding self-energy is Σ = (rs/2)·[x − i√(4·hs² − x²)], and the end site's Green function is 1/(x − Σ). For 0 < rs < 2, the amplitude for an orbital to remain on the end site is an integral over k containing the weight W(k) = rs/[rs² + 4(1 − rs)cos²k]. These expressions are taken as given; the theorems are algebra and calculus steps involving them.
-/

open Real

namespace AnEndSiteCoupledToA

/-- For positive x, hs and rs, the sum ((1 − rs/2)·x)² + (rs/2)²·(4·hs² − x²), which inside the band is |x − Σ|², equals (1 − rs)·x² + rs²·hs². -/
theorem green_function_denominator_modulus_sq_in_band (x hs rs : ℝ) (hx : 0 < x) (hhs : 0 < hs) (hrs : 0 < rs) :
    ((1 - rs / 2) * x) ^ 2 + (rs / 2) ^ 2 * (4 * hs ^ 2 - x ^ 2) = (1 - rs) * x ^ 2 + rs ^ 2 * hs ^ 2 := by
  ring

/-- At the band edges, where cos²k = 1, the denominator rs² + 4(1 − rs) of the weight W equals (2 − rs)². -/
theorem weight_denominator_at_band_edges (rs : ℝ) (hrs : 0 < rs) :
    rs ^ 2 + 4 * (1 - rs) = (2 - rs) ^ 2 := by
  ring

/-- The band energy measured from the band centre, −2·hs·cos k, has derivative 2·hs·sin k with respect to the wave number k. -/
theorem band_energy_derivative_in_wave_number (hs k : ℝ) (hhs : 0 < hs) :
    deriv (fun k ↦ (-2) * hs * cos k) k = 2 * hs * sin k := by
  have hder : HasDerivAt (fun k ↦ (-2) * hs * cos k) _ k :=
    (hasDerivAt_id' _).cos.const_mul ((-2) * hs)
  rw [hder.deriv]
  ring

end AnEndSiteCoupledToA
